import Mathlib

/-!
# Exchange in a tetrahedron of spins 1/2: content sum, parameter estimates and error propagation

Four spins 1/2 on a regular tetrahedron have pair exchange JΣsᵢ·sⱼ (J > 0) and Zeeman energy gμ_B·B·S_z. Levels follow from the sum of all transpositions, whose eigenvalue is a Young diagram's content sum; Nn is the number of spins and Sv the total spin. The model predicts zero-field spacings J, 2J and magnetisation jumps at fields B₀, 2B₀, with B₀ = J/(gμ_B). x1, x2 are the first and second measured spacings or jump fields, with independent reading errors of standard deviation sa. In the covariance theorem, x1, x2 are spacings, z1, z2 jump fields, Jfun and Bfun the least-squares estimates of J and B₀, and gfun = Jfun/Bfun estimates gμ_B. Adding four-site exchange K(P₁₂P₃₄ + P₁₃P₂₄ + P₁₄P₂₃), with Pᵢⱼ swapping spins, makes the spacings J − 4K and 2J + 4K; Jv is J and Kv is K.
-/

open Real

namespace ExchangeInATetrahedronOfSpins

/-- For row lengths λ₁ = Nn/2 + Sv and λ₂ = Nn/2 − Sv, the content sum [λ₁(λ₁ − 1) + λ₂(λ₂ − 3)]/2 equals Sv(Sv + 1) + Nn(Nn − 4)/4. -/
theorem two_row_content_sum_in_terms_of_spin (Nn Sv : ℝ) (hNn : 0 < Nn) (hSv : 0 < Sv) :
    ((Nn / 2 + Sv) * (Nn / 2 + Sv - 1) + (Nn / 2 - Sv) * (Nn / 2 - Sv - 3)) / 2 = Sv * (Sv + 1) + Nn * (Nn - 4) / 4 := by
  ring

/-- At the estimate x₀ = (x1 + 2·x2)/5, the squared residuals of x1 and x2 from the model values x₀ and 2x₀ add up to (x2 − 2·x1)²/5. -/
theorem residual_sum_of_squares_at_estimate (x1 x2 : ℝ) (hx1 : 0 < x1) (hx2 : 0 < x2) :
    (x1 - (x1 + 2 * x2) / 5) ^ 2 + (x2 - 2 * (x1 + 2 * x2) / 5) ^ 2 = (x2 - 2 * x1) ^ 2 / 5 := by
  ring

/-- Propagating independent reading errors sa in x1 and x2 to the estimate (x1 + 2·x2)/5 gives the variance sa²/5. -/
theorem propagated_variance_of_estimate (x1 x2 sa : ℝ) (hx1 : 0 < x1) (hx2 : 0 < x2) (hsa : 0 < sa) :
    sa ^ 2 * ((deriv (fun x1 ↦ (x1 + 2 * x2) / 5) x1) ^ 2 + (deriv (fun x2 ↦ (x1 + 2 * x2) / 5) x2) ^ 2) = sa ^ 2 / 5 := by
  have hder1 : HasDerivAt (fun x1 ↦ (x1 + 2 * x2) / 5) _ x1 :=
    ((hasDerivAt_id' _).add_const (2 * x2)).div_const 5
  have hder2 : HasDerivAt (fun x2 ↦ (x1 + 2 * x2) / 5) _ x2 :=
    (((hasDerivAt_id' _).const_mul 2).const_add x1).div_const 5
  rw [hder1.deriv, hder2.deriv]
  ring

/-- Propagating independent reading errors sa in the two spacings to first order gives the covariance (gfun/Jfun)·sa²/5 between the estimates of J and gμ_B. -/
theorem propagated_covariance_of_exchange_and_zeeman_coefficient (x1 x2 z1 z2 sa Jfun Bfun gfun : ℝ) (hx1 : 0 < x1) (hx2 : 0 < x2) (hz1 : 0 < z1)
    (hz2 : 0 < z2) (hsa : 0 < sa) (eJfun : Jfun = (x1 + 2 * x2) / 5)
    (eBfun : Bfun = (z1 + 2 * z2) / 5) (egfun : gfun = Jfun / Bfun) :
    sa ^ 2 * (deriv (fun x1 ↦ (x1 + 2 * x2) / 5) x1 * deriv (fun x1 ↦ (x1 + 2 * x2) / 5 / ((z1 + 2 * z2) / 5)) x1 + deriv (fun x2 ↦ (x1 + 2 * x2) / 5) x2 * deriv (fun x2 ↦ (x1 + 2 * x2) / 5 / ((z1 + 2 * z2) / 5)) x2) = gfun / Jfun * sa ^ 2 / 5 := by
  subst egfun eBfun eJfun
  have hder1 : HasDerivAt (fun x1 ↦ (x1 + 2 * x2) / 5) _ x1 :=
    ((hasDerivAt_id' _).add_const (2 * x2)).div_const 5
  have hder2 : HasDerivAt (fun x1 ↦ (x1 + 2 * x2) / 5 / ((z1 + 2 * z2) / 5)) _ x1 :=
    (((hasDerivAt_id' _).add_const (2 * x2)).div_const 5).div_const ((z1 + 2 * z2) / 5)
  have hder3 : HasDerivAt (fun x2 ↦ (x1 + 2 * x2) / 5) _ x2 :=
    (((hasDerivAt_id' _).const_mul 2).const_add x1).div_const 5
  have hder4 : HasDerivAt (fun x2 ↦ (x1 + 2 * x2) / 5 / ((z1 + 2 * z2) / 5)) _ x2 :=
    ((((hasDerivAt_id' _).const_mul 2).const_add x1).div_const 5).div_const ((z1 + 2 * z2) / 5)
  rw [hder1.deriv, hder2.deriv, hder3.deriv, hder4.deriv]
  field_simp
  ring

/-- For positive Jv and Kv, the spacings Δ₁ = Jv − 4Kv and Δ₂ = 2Jv + 4Kv satisfy (Δ₂ − 2Δ₁)/(4(Δ₁ + Δ₂)) = Kv/Jv. -/
theorem four_site_exchange_ratio_from_spacings (Jv Kv : ℝ) (hJv : 0 < Jv) (hKv : 0 < Kv)
    (hne : 4 * (Jv - 4 * Kv + (2 * Jv + 4 * Kv)) ≠ 0) :
    (2 * Jv + 4 * Kv - 2 * (Jv - 4 * Kv)) / (4 * (Jv - 4 * Kv + (2 * Jv + 4 * Kv))) = Kv / Jv := by
  ring

/-- The estimate κ = (x2 − 2·x1)/(4(x1 + x2)) of K/J has derivative −3·x2/(4(x1 + x2)²) with respect to x1. -/
theorem exchange_ratio_derivative_in_first_reading (x1 x2 : ℝ) (hx1 : 0 < x1) (hx2 : 0 < x2) :
    deriv (fun x1 ↦ (x2 - 2 * x1) / (4 * (x1 + x2))) x1 = (-3) * x2 / (4 * (x1 + x2) ^ 2) := by
  have hder : HasDerivAt (fun x1 ↦ (x2 - 2 * x1) / (4 * (x1 + x2))) _ x1 :=
    (((hasDerivAt_id' _).const_mul 2).const_sub x2).fun_div (((hasDerivAt_id' _).add_const x2).const_mul 4) (by positivity)
  rw [hder.deriv]
  field_simp
  ring

/-- The estimate κ = (x2 − 2·x1)/(4(x1 + x2)) of K/J has derivative 3·x1/(4(x1 + x2)²) with respect to x2. -/
theorem exchange_ratio_derivative_in_second_reading (x1 x2 : ℝ) (hx1 : 0 < x1) (hx2 : 0 < x2) :
    deriv (fun x2 ↦ (x2 - 2 * x1) / (4 * (x1 + x2))) x2 = 3 * x1 / (4 * (x1 + x2) ^ 2) := by
  have hder : HasDerivAt (fun x2 ↦ (x2 - 2 * x1) / (4 * (x1 + x2))) _ x2 :=
    ((hasDerivAt_id' _).sub_const (2 * x1)).fun_div (((hasDerivAt_id' _).const_add x1).const_mul 4) (by positivity)
  rw [hder.deriv]
  field_simp
  ring

/-- The squared derivatives of the estimate κ of K/J with respect to x1 and x2 add up to the square of 3√(x1² + x2²)/(4(x1 + x2)²), the first-order standard error of κ per unit reading error. -/
theorem exchange_ratio_error_propagation_factor (x1 x2 : ℝ) (hx1 : 0 < x1) (hx2 : 0 < x2) :
    (deriv (fun x1 ↦ (x2 - 2 * x1) / (4 * (x1 + x2))) x1) ^ 2 + (deriv (fun x2 ↦ (x2 - 2 * x1) / (4 * (x1 + x2))) x2) ^ 2 = (3 * √(x1 ^ 2 + x2 ^ 2) / (4 * (x1 + x2) ^ 2)) ^ 2 := by
  have hder1 : HasDerivAt (fun x1 ↦ (x2 - 2 * x1) / (4 * (x1 + x2))) _ x1 :=
    (((hasDerivAt_id' _).const_mul 2).const_sub x2).fun_div (((hasDerivAt_id' _).add_const x2).const_mul 4) (by positivity)
  have hder2 : HasDerivAt (fun x2 ↦ (x2 - 2 * x1) / (4 * (x1 + x2))) _ x2 :=
    ((hasDerivAt_id' _).sub_const (2 * x1)).fun_div (((hasDerivAt_id' _).const_add x1).const_mul 4) (by positivity)
  rw [hder1.deriv, hder2.deriv]
  field_simp
  rw [Real.sq_sqrt (by positivity)]
  ring

end ExchangeInATetrahedronOfSpins
